import Mathlib

/-!
# Two-dimensional Dirac fermions: density of states and an integrand for screened Coulomb scattering

Carriers in a plane occupy identical gapless cones with energy E = ħvk, where v is a constant velocity and k the wave number. At zero temperature they fill the states up to the Fermi wave number k_F. In the first theorem, x is the Fermi energy ħvk_F, hv is the product ħv, and gg is the number of cones, so the carrier density is gg·(x/hv)²/(4π).

The carriers scatter, in the first Born approximation, off point charges in their plane, screened according to linear Thomas–Fermi theory with screening wave number q_s. In the second theorem, y = sin φ, where φ is half the scattering angle, and z = q_s/(2k_F). After an integration by parts, the transport cross section is proportional to the integral of (2y − 3y³)/(y + z) over 0 ≤ φ ≤ π/2.
-/

open Real

namespace TwoDimensionalDiracFermionsDensityOf

/-- For positive x, hv and gg, the derivative of the carrier density gg·(x/hv)²/(4π) with respect to the Fermi energy x, which is the density of states per unit area, equals gg·k_F/(2π·hv), with k_F = x/hv. -/
theorem density_of_states_at_fermi_level (x hv gg : ℝ) (hx : 0 < x) (hhv : 0 < hv) (hgg : 0 < gg) :
    deriv (fun x ↦ gg * (x / hv) ^ 2 / (4 * π)) x = gg * (x / hv) / (2 * π * hv) := by
  have hder : HasDerivAt (fun x ↦ gg * (x / hv) ^ 2 / (4 * π)) _ x :=
    ((((hasDerivAt_id' _).div_const hv).fun_pow 2).const_mul gg).div_const (4 * π)
  rw [hder.deriv]
  ring

/-- For positive y and z, the integrand (2y − 3y³)/(y + z) of the screened Coulomb transport cross section equals the polynomial −3y² + 3zy + 2 − 3z² plus the remainder term z(3z² − 2)/(y + z). -/
theorem transport_integrand_polynomial_division (y z : ℝ) (hy : 0 < y) (hz : 0 < z) :
    (2 * y - 3 * y ^ 3) / (y + z) = (-3) * y ^ 2 + 3 * z * y + 2 - 3 * z ^ 2 + z * (3 * z ^ 2 - 2) / (y + z) := by
  field_simp
  ring

end TwoDimensionalDiracFermionsDensityOf
